import Mathlib

/-!
# Capacitive discharge with electron inertia and collisions: heating power and frequency exponent of the density

In a capacitive discharge (gap Lq, voltage amplitude V₁), a rigid electron slab of density nq and thickness Lq−2·sq oscillates against uniform ions with displacement amplitude sq and angular frequency wq. Electrons have mass mq, charge −chq, mean speed vq and momentum-transfer collision frequency nuq. Each sheath is assumed to deliver the mean stochastic heating power per area Sq = mq·vq·J₁²/(2·chq²·nq), with current density amplitude J₁ = chq·nq·wq·sq.

Let s* be the amplitude at which stochastic heating alone balances electron losses. Then y = sq/s*, aa = nuq·Lq/(2·vq), bb = nuq·s*/vq, and dd = mq·Lq·wq²·s*/(chq·V₁) measures inertia. With collisions, power balance reads y²(1+aa−bb·y) = 1.

At fixed V₁, Lq, nuq, electron temperature and energy loss per electron–ion pair, the model's first-order density is proportional to q²(1+aa−bb/q+dd·q), where q is the frequency divided by the reference frequency at which bb and dd are evaluated.
-/

open Real

namespace CapacitiveDischargeWithElectronInertiaAnd

/-- With the current density amplitude chq·nq·wq·sq, the assumed stochastic heating power per unit area of one sheath equals mq·vq·nq·wq²·sq²/2. -/
theorem stochastic_heating_in_terms_of_displacement_amplitude (sq wq nq mq chq vq Sq : ℝ) (hsq : 0 < sq) (hwq : 0 < wq) (hnq : 0 < nq) (hmq : 0 < mq)
    (hchq : 0 < chq) (hvq : 0 < vq)
    (eSq : Sq = mq * vq * (chq * nq * wq * sq) ^ 2 / (2 * chq ^ 2 * nq)) :
    Sq = mq * vq * nq * wq ^ 2 * sq ^ 2 / 2 := by
  subst eSq
  field_simp

/-- For a slab of nonzero thickness d = Lq − 2·sq with drag rate γ = nuq + 2·vq/d, the mean drag power per unit area, mq·nq·d·γ·wq²·sq²/2, equals 2·Sq·(1 + η). Here η = nuq·d/(2·vq) is the ratio of ohmic to stochastic heating. -/
theorem drag_power_eq_stochastic_plus_ohmic_heating (Lq sq wq nq mq chq vq nuq Sq : ℝ) (hLq : 0 < Lq) (hsq : 0 < sq) (hwq : 0 < wq)
    (hnq : 0 < nq) (hmq : 0 < mq) (hchq : 0 < chq) (hvq : 0 < vq) (hnuq : 0 < nuq)
    (hne : Lq - 2 * sq ≠ 0)
    (eSq : Sq = mq * vq * (chq * nq * wq * sq) ^ 2 / (2 * chq ^ 2 * nq)) :
    mq * nq * (Lq - 2 * sq) * (nuq + 2 * vq / (Lq - 2 * sq)) * wq ^ 2 * sq ^ 2 / 2 = 2 * Sq * (1 + nuq * (Lq - 2 * sq) / (2 * vq)) := by
  subst eSq
  field_simp
  ring

/-- The left side of the power balance, y²(1 + aa − bb·y), has the derivative y(2 + 2·aa − 3·bb·y) with respect to the scaled amplitude y. -/
theorem slope_of_power_balance_in_scaled_amplitude (y aa bb : ℝ) (hy : 0 < y) (haa : 0 < aa) (hbb : 0 < bb) :
    deriv (fun y ↦ y ^ 2 * (1 + aa - bb * y)) y = y * (2 + 2 * aa - 3 * bb * y) := by
  have hder : HasDerivAt (fun y ↦ y ^ 2 * (1 + aa - bb * y)) _ y :=
    ((hasDerivAt_id' _).fun_pow 2).fun_mul (((hasDerivAt_id' _).const_mul bb).const_sub (1 + aa))
  rw [hder.deriv]
  ring

/-- The local frequency exponent of the first-order density, that is, the logarithmic derivative of q²(1 + aa − bb/q + dd·q) with respect to ln q at q = 1, equals 2 + (bb + dd)/(1 + aa − bb + dd), provided this denominator is nonzero. -/
theorem frequency_exponent_of_first_order_density (aa bb dd : ℝ) (haa : 0 < aa) (hbb : 0 < bb) (hdd : 0 < dd)
    (hne : 1 ^ 2 * (1 + aa - bb / 1 + dd * 1) ≠ 0) (hne1 : 1 + aa - bb + dd ≠ 0) :
    1 * deriv (fun q ↦ q ^ 2 * (1 + aa - bb / q + dd * q)) 1 / (1 ^ 2 * (1 + aa - bb / 1 + dd * 1)) = 2 + (bb + dd) / (1 + aa - bb + dd) := by
  have hder : HasDerivAt (fun q ↦ q ^ 2 * (1 + aa - bb / q + dd * q)) _ 1 :=
    ((hasDerivAt_id' _).fun_pow 2).fun_mul ((((hasDerivAt_const _ bb).fun_div (hasDerivAt_id' _) (by positivity)).const_sub (1 + aa)).fun_add ((hasDerivAt_id' _).const_mul dd))
  rw [hder.deriv]
  field_simp
  ring

end CapacitiveDischargeWithElectronInertiaAnd
